import Mathlib

/-!
# Isopiestic activity of X in a compound MX: temperature derivatives and vacancy fraction

A closed vessel holds pure condensed X at temperature t1 and a sample of the compound MX at the higher temperature t2. Only X is volatile. Its vapour is an ideal gas of molecules Xₙ at uniform pressure, in local equilibrium with each condensed phase. th is the enthalpy of vaporisation per mole of gas molecules, divided by the gas constant, and is taken as constant. The activity a of X in the sample, relative to pure condensed X at t2, then obeys ln a = −(th/n)(1/t1 − 1/t2).

For the composition of the sample, a defect model is used with equally many M and X sites. All M sites are filled with M, and a fraction w of the X sites is vacant, the others holding X. The mole fraction of X is then (1 − w)/(2 − w), and d is its deficit below 1/2.
-/

open Real

namespace IsopiesticActivityOfXInA

/-- At fixed sample temperature, the derivative of ln a = −(th/n)(1/t1 − 1/t2) with respect to the reservoir temperature t1 is th/(n t1²). -/
theorem deriv_log_activity_wrt_reservoir_temperature (th t1 t2 n : ℝ) (hth : 0 < th) (ht1 : 0 < t1) (ht2 : 0 < t2) (hn : 0 < n) :
    deriv (fun t1 ↦ (-th) / n * (1 / t1 - 1 / t2)) t1 = th / (n * t1 ^ 2) := by
  have hder : HasDerivAt (fun t1 ↦ (-th) / n * (1 / t1 - 1 / t2)) _ t1 :=
    (((hasDerivAt_const _ 1).fun_div (hasDerivAt_id' _) (by positivity)).sub_const (1 / t2)).const_mul ((-th) / n)
  rw [hder.deriv]
  ring

/-- At fixed reservoir temperature, the derivative of ln a = −(th/n)(1/t1 − 1/t2) with respect to the sample temperature t2 is −th/(n t2²). -/
theorem deriv_log_activity_wrt_sample_temperature (th t1 t2 n : ℝ) (hth : 0 < th) (ht1 : 0 < t1) (ht2 : 0 < t2) (hn : 0 < n) :
    deriv (fun t2 ↦ (-th) / n * (1 / t1 - 1 / t2)) t2 = (-th) / (n * t2 ^ 2) := by
  have hder : HasDerivAt (fun t2 ↦ (-th) / n * (1 / t1 - 1 / t2)) _ t2 :=
    (((hasDerivAt_const _ 1).fun_div (hasDerivAt_id' _) (by positivity)).const_sub (1 / t1)).const_mul ((-th) / n)
  rw [hder.deriv]
  ring

/-- If the vacant fraction of the X sites is w = 4d/(1 + 2d) with d > 0, the mole fraction of X, (1 − w)/(2 − w), equals 1/2 − d. -/
theorem mole_fraction_of_vacancy_fraction (d w : ℝ) (hd : 0 < d) (hne : 2 - w ≠ 0) (ew : w = 4 * d / (1 + 2 * d)) :
    (1 - w) / (2 - w) = 1 / 2 - d := by
  subst ew
  field_simp
  ring

end IsopiesticActivityOfXInA
